import Mathlib

/-!
# Thermal threshold of a side-cooled, Joule-heated cylinder: steady branches and Arrhenius conductivity

A cylinder (radius R, constant thermal conductivity κ, thermally insulated ends, side wall at T₀) is Joule-heated by a uniform axial field F. Its temperature T depends only on x = r/R, where r is the distance from the axis. Put θ = a(T−T₀), with a>0, and δ = aσ₀F²R²/κ.

For electrical conductivity σ = σ₀exp(θ), steady states obey θ″+θ′/x+δ·exp(θ) = 0. The regular solutions, taken as given, are θ = 2ln(1+B)−2ln(1+Bx²), with profile parameter B>0 and δ = 8B/(1+B)². Cold states have B<1, hot states B>1. The threshold field F_th corresponds to δ=2, and s = √(1−(F/F_th)²).

For Arrhenius conductivity with activation energy Eₐ and Boltzmann constant k_B, a = Eₐ/(k_BT₀²), ep denotes k_BT₀/Eₐ, y denotes θ, and σ/σ₀ = g(y) = exp(y/(1+ep·y)).
-/

open Real

namespace ThermalThresholdOfASideCooled

/-- For B > 0, the heating parameter δ = 8B/(1+B)² equals 2 minus twice the square of (1−B)/(1+B). -/
theorem heating_parameter_eq_two_sub_twice_square (B : ℝ) (hB : 0 < B) :
    8 * B / (1 + B) ^ 2 = 2 - 2 * ((1 - B) / (1 + B)) ^ 2 := by
  field_simp
  ring

/-- For s > 0, inserting the cold-branch value B = (1−s)/(1+s) into δ = 8B/(1+B)² gives 2(1−s²). -/
theorem heating_parameter_on_cold_branch (s : ℝ) (hs : 0 < s) (hne : (1 + (1 - s) / (1 + s)) ^ 2 ≠ 0) :
    8 * ((1 - s) / (1 + s)) / (1 + (1 - s) / (1 + s)) ^ 2 = 2 * (1 - s ^ 2) := by
  field_simp
  ring

/-- For s > 0 and s ≠ 1, inserting the hot-branch value B = (1+s)/(1−s) into δ = 8B/(1+B)² gives 2(1−s²). -/
theorem heating_parameter_on_hot_branch (s : ℝ) (hs : 0 < s) (hne : (1 + (1 + s) / (1 - s)) ^ 2 ≠ 0) (hne1 : 1 - s ≠ 0) :
    8 * ((1 + s) / (1 - s)) / (1 + (1 + s) / (1 - s)) ^ 2 = 2 * (1 - s ^ 2) := by
  field_simp
  ring

/-- For B > 0, −2π times the x-derivative of −2ln(1+Bx²) at the wall x = 1 equals 8πB/(1+B). This is the heat leaving through the wall per unit length, in units of κ/a. -/
theorem scaled_wall_heat_loss_per_length (B : ℝ) (hB : 0 < B) :
    (-2) * π * deriv (fun x ↦ (-2) * log (1 + B * x ^ 2)) 1 = 8 * π * B / (1 + B) := by
  have hder : HasDerivAt (fun x ↦ (-2) * log (1 + B * x ^ 2)) _ 1 :=
    (((((hasDerivAt_id' _).fun_pow 2).const_mul B).const_add 1).log (by positivity)).const_mul (-2)
  rw [hder.deriv]
  ring

/-- For s > 0 and the cold-branch value B = (1−s)/(1+s), the quantity 1+B, which appears in the scaled axis temperature rise 2ln(1+B), equals 2/(1+s). -/
theorem one_add_profile_parameter_on_cold_branch (s : ℝ) (hs : 0 < s) :
    1 + (1 - s) / (1 + s) = 2 / (1 + s) := by
  field_simp
  ring

/-- For positive y and ep, the Arrhenius exponent (1−T₀/T)/ep, with T/T₀ = 1+ep·y, equals y/(1+ep·y). -/
theorem arrhenius_exponent_in_scaled_temperature (y ep : ℝ) (hy : 0 < y) (hep : 0 < ep) :
    (1 - 1 / (1 + ep * y)) / ep = y / (1 + ep * y) := by
  field_simp
  ring

/-- At fixed y > 0, the derivative of the conductivity ratio exp(y/(1+ep·y)) with respect to ep, at ep = 0, is −y²·exp(y). -/
theorem arrhenius_conductivity_deriv_in_ep_at_zero (y : ℝ) (hy : 0 < y) (hne : 1 + 0 * y ≠ 0) :
    deriv (fun ep ↦ exp (y / (1 + ep * y))) 0 = (-y ^ 2) * exp y := by
  have hder : HasDerivAt (fun ep ↦ exp (y / (1 + ep * y))) _ 0 :=
    ((hasDerivAt_const _ y).fun_div (((hasDerivAt_id' _).mul_const y).const_add 1) (by positivity)).exp
  rw [hder.deriv]
  ring

/-- For positive y and ep, the logarithmic slope y·g′(y)/g(y) of the Arrhenius conductivity with respect to the scaled temperature rise y equals y/(1+ep·y)². -/
theorem arrhenius_conductivity_logarithmic_slope (y ep : ℝ) (hy : 0 < y) (hep : 0 < ep) :
    y * deriv (fun y ↦ exp (y / (1 + ep * y))) y / exp (y / (1 + ep * y)) = y / (1 + ep * y) ^ 2 := by
  have hder : HasDerivAt (fun y ↦ exp (y / (1 + ep * y))) _ y :=
    ((hasDerivAt_id' _).fun_div (((hasDerivAt_id' _).const_mul ep).const_add 1) (by positivity)).exp
  rw [hder.deriv]
  field_simp
  ring

/-- For positive y and ep, 1/(4·ep) minus the logarithmic slope y/(1+ep·y)² equals the square (1−ep·y)² divided by 4·ep·(1+ep·y)². -/
theorem logarithmic_slope_gap_eq_square_ratio (y ep : ℝ) (hy : 0 < y) (hep : 0 < ep) :
    1 / (4 * ep) - y / (1 + ep * y) ^ 2 = (1 - ep * y) ^ 2 / (4 * ep * (1 + ep * y) ^ 2) := by
  field_simp
  ring

end ThermalThresholdOfASideCooled
